import Mathlib

/-!
# Binary collisions in a dilute gas: pair sums of currents and the Lennard-Jones deflection integrand

Viscosity and thermal conductivity of a dilute monatomic gas depend on classical binary collisions. Two particles of mass m have velocities v = G + g/2 and v₁ = G − g/2. A1, A2, A3 are the x, y, z components of the centre-of-mass velocity G; r1, r2, r3 are those of the relative velocity g.

For the Lennard-Jones potential U = 4ε[(σ₀/r)¹² − (σ₀/r)⁶], with separation r, impact parameter b, closest approach rₘ and collision energy E = mg²/4, set s = σ₀/rₘ, en = E/ε and u = rₘ/r = sin θ; th is θ. Energy and angular momentum conservation give bb = b²/rₘ² = 1 − 4(s¹² − s⁶)/en. The deflection angle is χ = π − 2√bb ∫ dθ/√rad over 0 ≤ θ ≤ π/2, where rad = 1 + rho and rho = (4/en)[s¹²(u² + u⁴ + u⁶ + u⁸ + u¹⁰) − s⁶(u² + u⁴)]. Finally, gg abbreviates rho/(1 + rho + √(1 + rho)).
-/

open Real

namespace BinaryCollisionsInADiluteGas

/-- The product of the x and y velocity components, summed over the two particles, equals 2 G_x G_y + g_x g_y/2. -/
theorem pair_sum_of_xy_velocity_products (A1 A2 r1 r2 : ℝ) :
    (A1 + r1 / 2) * (A2 + r2 / 2) + (A1 - r1 / 2) * (A2 - r2 / 2) = 2 * A1 * A2 + r1 * r2 / 2 := by
  ring

/-- The squared speed times the x velocity component, summed over the two particles, equals 2 G_x (G² + g²/4) + (G·g) g_x. -/
theorem pair_sum_of_speed_squared_times_x_velocity (A1 A2 A3 r1 r2 r3 : ℝ) :
    ((A1 + r1 / 2) ^ 2 + (A2 + r2 / 2) ^ 2 + (A3 + r3 / 2) ^ 2) * (A1 + r1 / 2) + ((A1 - r1 / 2) ^ 2 + (A2 - r2 / 2) ^ 2 + (A3 - r3 / 2) ^ 2) * (A1 - r1 / 2) = 2 * A1 * (A1 ^ 2 + A2 ^ 2 + A3 ^ 2 + (r1 ^ 2 + r2 ^ 2 + r3 ^ 2) / 4) + (A1 * r1 + A2 * r2 + A3 * r3) * r1 := by
  ring

/-- For the Lennard-Jones potential, the radicand 1 − b²/r² − U/E of the orbit integral, written in terms of u = rₘ/r, factors as (1 − u²)(1 + rho). -/
theorem lennard_jones_orbit_radicand_factorization (u s en bb : ℝ) (hu : 0 < u) (hs : 0 < s) (hen : 0 < en)
    (ebb : bb = 1 - 4 * (s ^ 12 - s ^ 6) / en) :
    1 - bb * u ^ 2 - 4 * (s ^ 12 * u ^ 12 - s ^ 6 * u ^ 6) / en = (1 - u ^ 2) * (1 + 4 / en * (s ^ 12 * (u ^ 2 + u ^ 4 + u ^ 6 + u ^ 8 + u ^ 10) - s ^ 6 * (u ^ 2 + u ^ 4))) := by
  subst ebb
  ring

/-- One minus the integrand 1/√rad of the deflection integral equals the quotient rho/(1 + rho + √(1 + rho)), provided both denominators are nonzero. -/
theorem one_minus_deflection_integrand_as_quotient (s en th rho gg rad : ℝ) (hs : 0 < s) (hen : 0 < en) (hth : 0 < th)
    (hne : 1 + rho + √(1 + rho) ≠ 0) (hne1 : √rad ≠ 0)
    (erho : rho = 4 / en * (s ^ 12 * ((sin th) ^ 2 + (sin th) ^ 4 + (sin th) ^ 6 + (sin th) ^ 8 + (sin th) ^ 10) - s ^ 6 * ((sin th) ^ 2 + (sin th) ^ 4)))
    (egg : gg = rho / (1 + rho + √(1 + rho)))
    (erad : rad = 1 + 4 / en * (s ^ 12 * ((sin th) ^ 2 + (sin th) ^ 4 + (sin th) ^ 6 + (sin th) ^ 8 + (sin th) ^ 10) - s ^ 6 * ((sin th) ^ 2 + (sin th) ^ 4))) :
    gg = 1 - 1 / √rad := by
  subst erad egg erho
  grind

end BinaryCollisionsInADiluteGas
